import Mathlib

/-!
# Linked-cluster expansion: subcluster subtraction and the square-lattice Heisenberg series

In the linked-cluster expansion, a cluster's weight is an inclusion–exclusion sum over its subsets of bonds, with the omitted couplings set to zero. The first theorem illustrates this with an example polynomial ff = (1 + x + 2y + 3w)⁴ − 1, where the positive numbers x, y, w stand for three bond couplings.

The others concern the spin-1/2 Heisenberg antiferromagnet on the square lattice, H = J Σ Sᵢ·Sⱼ over nearest neighbours, in zero field. They take as given the high-temperature series ln Z/N = ln 2 + p for N sites, with p = 3K² + 2K³ − (7/2)K⁴ − 10K⁵ through fifth order and K = J/(4k_BT). Here Jx is the exchange J > 0, bb is β = 1/(k_BT), and tt is the thermal energy k_BT. Per site, the energy is u = −∂p/∂β and the heat capacity is C/k_B = du/d(k_BT).
-/

open Real

namespace LinkedClusterExpansionSubclusterSubtractionAnd

/-- For the example polynomial (1 + x + 2y + 3w)⁴ − 1, the alternating sum over setting none, one or two of the couplings to zero equals 144xyw + 72xyw(x + 2y + 3w). Every remaining term contains all three couplings. -/
theorem inclusion_exclusion_of_example_keeps_terms_with_all_three_couplings (x y w ff : ℝ) (hx : 0 < x) (hy : 0 < y) (hw : 0 < w)
    (eff : ff = (1 + x + 2 * y + 3 * w) ^ 4 - 1) :
    ff - ((1 + 0 + 2 * y + 3 * w) ^ 4 - 1) - ((1 + x + 2 * 0 + 3 * w) ^ 4 - 1) - ((1 + x + 2 * y + 3 * 0) ^ 4 - 1) + ((1 + 0 + 2 * 0 + 3 * w) ^ 4 - 1) + ((1 + 0 + 2 * y + 3 * 0) ^ 4 - 1) + ((1 + x + 2 * 0 + 3 * 0) ^ 4 - 1) = 144 * x * y * w + 72 * x * y * w * (x + 2 * y + 3 * w) := by
  subst eff
  ring

/-- With K = βJ/4, minus the β-derivative of the truncated series p = 3K² + 2K³ − (7/2)K⁴ − 10K⁵ is the truncated energy per site, −(J/4)(6K + 6K² − 14K³ − 50K⁴). -/
theorem energy_per_site_from_truncated_series (bb Jx : ℝ) (hbb : 0 < bb) (hJx : 0 < Jx) :
    -deriv (fun bb ↦ 3 * (bb * Jx / 4) ^ 2 + 2 * (bb * Jx / 4) ^ 3 - 7 * (bb * Jx / 4) ^ 4 / 2 - 10 * (bb * Jx / 4) ^ 5) bb = (-(Jx / 4)) * (6 * (bb * Jx / 4) + 6 * (bb * Jx / 4) ^ 2 - 14 * (bb * Jx / 4) ^ 3 - 50 * (bb * Jx / 4) ^ 4) := by
  have hder : HasDerivAt (fun bb ↦ 3 * (bb * Jx / 4) ^ 2 + 2 * (bb * Jx / 4) ^ 3 - 7 * (bb * Jx / 4) ^ 4 / 2 - 10 * (bb * Jx / 4) ^ 5) _ bb :=
    (((((((hasDerivAt_id' _).mul_const Jx).div_const 4).fun_pow 2).const_mul 3).fun_add (((((hasDerivAt_id' _).mul_const Jx).div_const 4).fun_pow 3).const_mul 2)).fun_sub ((((((hasDerivAt_id' _).mul_const Jx).div_const 4).fun_pow 4).const_mul 7).div_const 2)).fun_sub (((((hasDerivAt_id' _).mul_const Jx).div_const 4).fun_pow 5).const_mul 10)
  rw [hder.deriv]
  ring

/-- With K = J/(4k_BT), the derivative of the truncated energy per site −(J/4)(6K + 6K² − 14K³ − 50K⁴) with respect to k_BT is 6K² + 12K³ − 42K⁴ − 200K⁵, the truncated series for C/k_B. -/
theorem heat_capacity_per_site_from_truncated_energy (Jx tt : ℝ) (hJx : 0 < Jx) (htt : 0 < tt) :
    deriv (fun tt ↦ (-(Jx / 4)) * (6 * (Jx / (4 * tt)) + 6 * (Jx / (4 * tt)) ^ 2 - 14 * (Jx / (4 * tt)) ^ 3 - 50 * (Jx / (4 * tt)) ^ 4)) tt = 6 * (Jx / (4 * tt)) ^ 2 + 12 * (Jx / (4 * tt)) ^ 3 - 42 * (Jx / (4 * tt)) ^ 4 - 200 * (Jx / (4 * tt)) ^ 5 := by
  have hder : HasDerivAt (fun tt ↦ (-(Jx / 4)) * (6 * (Jx / (4 * tt)) + 6 * (Jx / (4 * tt)) ^ 2 - 14 * (Jx / (4 * tt)) ^ 3 - 50 * (Jx / (4 * tt)) ^ 4)) _ tt :=
    ((((((hasDerivAt_const _ Jx).fun_div ((hasDerivAt_id' _).const_mul 4) (by positivity)).const_mul 6).fun_add ((((hasDerivAt_const _ Jx).fun_div ((hasDerivAt_id' _).const_mul 4) (by positivity)).fun_pow 2).const_mul 6)).fun_sub ((((hasDerivAt_const _ Jx).fun_div ((hasDerivAt_id' _).const_mul 4) (by positivity)).fun_pow 3).const_mul 14)).fun_sub ((((hasDerivAt_const _ Jx).fun_div ((hasDerivAt_id' _).const_mul 4) (by positivity)).fun_pow 4).const_mul 50)).const_mul (-(Jx / 4))
  rw [hder.deriv]
  ring

end LinkedClusterExpansionSubclusterSubtractionAnd
